import Mathlib

/-!
# Acid count fluctuations in a chemically amplified EUV resist

A resist volume containing whole electron cascades absorbs a Poisson number of photons with mean lam. Each photon independently makes a random number of ion pairs, with mean nu and Fano factor f (variance divided by mean). Each pair independently gives an acid with probability s. The acid count then has mean lam·s·nu and variance-to-mean ratio Φ = 1 − s + s·f + s·nu; this formula for Φ is taken as given. The relative variance (variance divided by squared mean) is Φ divided by the mean.

The first theorem treats a special case: a photon makes five pairs with probability r and otherwise one, so the mean pair number is nb = 1 + 4r. There a1, the mean acid count, is the derivative at z = 1 of the count's probability generating function, whose variable is z.
-/

open Real

namespace AcidCountFluctuationsInAChemically

/-- When each photon makes one or five ion pairs, the derivative at z = 1 of the generating function of the acid count equals lam·s·nb: the mean number of absorbed photons times the conversion probability times the mean number of pairs per photon. -/
theorem mean_acid_count_for_one_or_five_pairs (s r lam a1 nb : ℝ) (hs : 0 < s) (hr : 0 < r) (hlam : 0 < lam)
    (ea1 : a1 = deriv (fun z ↦ exp (lam * ((1 - r) * (1 - s + s * z) + r * (1 - s + s * z) ^ 5 - 1))) 1)
    (enb : nb = 1 + 4 * r) :
    a1 = lam * s * nb := by
  subst enb ea1
  have hder : HasDerivAt (fun z ↦ exp (lam * ((1 - r) * (1 - s + s * z) + r * (1 - s + s * z) ^ 5 - 1))) _ 1 :=
    (((((((hasDerivAt_id' _).const_mul s).const_add (1 - s)).const_mul (1 - r)).fun_add (((((hasDerivAt_id' _).const_mul s).const_add (1 - s)).fun_pow 5).const_mul r)).sub_const 1).const_mul lam).exp
  rw [hder.deriv]
  simp
  ring

/-- The ratio Φ divided by the mean acid count lam·s·nu equals 1/lam times the sum of three terms: 1 for photon arrival, f/nu for the pair number, and (1 − s)/(s·nu) for the conversion of pairs to acids. -/
theorem relative_variance_splits_into_three_terms (s lam nu f : ℝ) (hs : 0 < s) (hlam : 0 < lam) (hnu : 0 < nu) (hf : 0 < f) :
    (1 - s + s * f + s * nu) / (lam * s * nu) = (1 + f / nu + (1 - s) / (s * nu)) / lam := by
  field_simp
  ring

/-- At fixed lam, nu and f, the derivative of the relative variance of the acid count with respect to the conversion probability s is −1/(lam·nu·s²). -/
theorem deriv_relative_variance_wrt_conversion_probability (s lam nu f : ℝ) (hs : 0 < s) (hlam : 0 < lam) (hnu : 0 < nu) (hf : 0 < f) :
    deriv (fun s ↦ (1 + f / nu + (1 - s) / (s * nu)) / lam) s = (-1) / (lam * nu * s ^ 2) := by
  have hder : HasDerivAt (fun s ↦ (1 + f / nu + (1 - s) / (s * nu)) / lam) _ s :=
    ((((hasDerivAt_id' _).const_sub 1).fun_div ((hasDerivAt_id' _).mul_const nu) (by positivity)).const_add (1 + f / nu)).div_const lam
  rw [hder.deriv]
  field_simp
  ring

/-- At fixed nu and f, the derivative of the variance-to-mean ratio Φ with respect to the conversion probability s is nu + f − 1. -/
theorem deriv_variance_to_mean_ratio_wrt_conversion_probability (s nu f : ℝ) (hs : 0 < s) (hnu : 0 < nu) (hf : 0 < f) :
    deriv (fun s ↦ 1 - s + s * f + s * nu) s = nu + f - 1 := by
  have hder : HasDerivAt (fun s ↦ 1 - s + s * f + s * nu) _ s :=
    (((hasDerivAt_id' _).const_sub 1).fun_add ((hasDerivAt_id' _).mul_const f)).fun_add ((hasDerivAt_id' _).mul_const nu)
  rw [hder.deriv]
  ring

end AcidCountFluctuationsInAChemically
